import Mathlib

/-!
# In-plane strain of a flattened wafer under a stressed film

A circular, linearly elastic wafer of thickness H, Young's modulus Y and Poisson ratio nu carries on its front a thin film of thickness tf under uniform, equibiaxial tension. Flattening removes the bending and exerts no in-plane force; the rim is free to move in the plane. Strains are measured from the bare, stress-free wafer.

The film stress is sg, taken as unaffected by the wafer strain, and m is the in-plane strain of the flattened wafer, negative for contraction, to first order in tf/H. At distance r from the centre the radial displacement, positive outward, is uf = m r. Kf is the curvature of the free wafer, positive when concave on the film side.

Where the film's stiffness is included, sg is the film stress at zero wafer strain, Bf and Bw are the biaxial moduli of film and wafer, and mx replaces m.
-/

open Real

namespace InPlaneStrainOfAFlattened

/-- For the radial displacement m r, the radial force per unit length in the flattened wafer is −sg·tf at every distance r > 0 from the centre. It is equal and opposite to the film's force per unit length. -/
theorem wafer_radial_force_balances_film_tension (Y H tf sg r nu m uf : ℝ) (hY : 0 < Y) (hH : 0 < H) (htf : 0 < tf) (hsg : 0 < sg)
    (hr : 0 < r) (hnu : 0 < nu) (hne : 1 - nu ^ 2 ≠ 0)
    (em : m = (-(1 - nu)) * sg * tf / (Y * H)) (euf : uf = m * r) :
    Y * H / (1 - nu ^ 2) * (deriv (fun r ↦ (-(1 - nu)) * sg * tf / (Y * H) * r) r + nu * uf / r) = (-sg) * tf := by
  subst euf em
  have hder : HasDerivAt (fun r ↦ (-(1 - nu)) * sg * tf / (Y * H) * r) _ r :=
    (hasDerivAt_id' _).const_mul ((-(1 - nu)) * sg * tf / (Y * H))
  rw [hder.deriv]
  field_simp
  ring

/-- The in-plane strain of the flattened wafer is minus one sixth of the product of the free wafer's curvature and the wafer thickness. -/
theorem flattened_strain_from_free_curvature (Y H tf sg nu Kf m : ℝ) (hY : 0 < Y) (hH : 0 < H) (htf : 0 < tf) (hsg : 0 < sg)
    (hnu : 0 < nu) (eKf : Kf = 6 * (1 - nu) * sg * tf / (Y * H ^ 2))
    (em : m = (-(1 - nu)) * sg * tf / (Y * H)) :
    m = (-Kf) * H / 6 := by
  subst em eKf
  field_simp

/-- The in-plane strain at the front surface of the free wafer, m − Kf·H/2, is four times the strain of the flattened wafer. -/
theorem free_front_strain_eq_four_times_flattened_strain (Y H tf sg nu Kf m : ℝ) (hY : 0 < Y) (hH : 0 < H) (htf : 0 < tf) (hsg : 0 < sg)
    (hnu : 0 < nu) (eKf : Kf = 6 * (1 - nu) * sg * tf / (Y * H ^ 2))
    (em : m = (-(1 - nu)) * sg * tf / (Y * H)) :
    m - Kf * H / 2 = 4 * m := by
  subst em eKf
  field_simp
  ring

/-- With the strain mx = −sg·tf/(Bw·H + Bf·tf), the force per unit length in the film, whose stress is sg + Bf·mx, is equal and opposite to that in the flattened wafer. -/
theorem force_balance_with_film_stiffness (H tf sg Bf Bw mx : ℝ) (hH : 0 < H) (htf : 0 < tf) (hsg : 0 < sg) (hBf : 0 < Bf)
    (hBw : 0 < Bw) (emx : mx = (-sg) * tf / (Bw * H + Bf * tf)) :
    (sg + Bf * mx) * tf = (-Bw) * H * mx := by
  subst emx
  field_simp
  ring

end InPlaneStrainOfAFlattened
